import Mathlib

/-!
# Width dependence of the thermal conductivity loss in a silicon fin

Phonons carry heat along a long silicon fin of effective width D at temperature T. They are modelled as classical Debye modes with one sound speed v and angular frequencies ω up to ω_D. The umklapp scattering rate BTω², with coefficient B, and the wall scattering rate v/D add. The shortest umklapp mean free path is L_min = v/(BTω_D²).

In the theorems, z = √(L_min/D) and t = 1/z = √(D/L_min), both positive and dimensionless. The model gives the loss ℓ = 1 − k/k₀ = z·arctan(1/z), where k and k₀ are the thermal conductivities with and without walls; this formula is taken as given. Since z ∝ D^(−1/2), the local width exponent d ln ℓ/d ln D is −1/2 times d ln ℓ/d ln z. The difference arctan t − t/(1 + t²) has the same sign as d ln ℓ/d ln z.
-/

open Real

namespace WidthDependenceOfTheThermalConductivity

/-- For z > 0, the loss ℓ = z·arctan(1/z) has the logarithmic derivative d ln ℓ/d ln z = (z/ℓ)·dℓ/dz = 1 − z/((1 + z²)·arctan(1/z)). -/
theorem log_derivative_of_loss_in_z (z : ℝ) (hz : 0 < z) :
    z * deriv (fun z ↦ z * arctan (1 / z)) z / (z * arctan (1 / z)) = 1 - z / ((1 + z ^ 2) * arctan (1 / z)) := by
  have hder : HasDerivAt (fun z ↦ z * arctan (1 / z)) _ z :=
    (hasDerivAt_id' _).fun_mul ((hasDerivAt_const _ 1).fun_div (hasDerivAt_id' _) (by positivity)).arctan
  rw [hder.deriv]
  field_simp
  ring

/-- For t > 0, the derivative of the difference arctan t − t/(1 + t²) with respect to t is 2t²/(1 + t²)². -/
theorem derivative_of_arctan_sub_t_div_one_add_sq (t : ℝ) (ht : 0 < t) :
    deriv (fun t ↦ arctan t - t / (1 + t ^ 2)) t = 2 * t ^ 2 / (1 + t ^ 2) ^ 2 := by
  have hder : HasDerivAt (fun t ↦ arctan t - t / (1 + t ^ 2)) _ t :=
    (hasDerivAt_id' _).arctan.fun_sub ((hasDerivAt_id' _).fun_div (((hasDerivAt_id' _).fun_pow 2).const_add 1) (by positivity))
  rw [hder.deriv]
  field_simp
  ring

end WidthDependenceOfTheThermalConductivity
